import Mathlib

/-!
# Work and free energy of a spin ½ in a swept magnetic field

The electron on a phosphorus donor in silicon is modelled as an isolated spin ½ with levels ±ε/2, initially in thermal equilibrium at temperature T. Its energy is measured, the field is swept with unitary evolution, and the energy is measured again. The work W is the second reading minus the first.

Symbols: th is kT, with k Boltzmann's constant; y is the final level splitting ε₁; ya is ε₀/(2kT), so the initial splitting ε₀ is 2·th·ya; q is the probability of changing level, held fixed as y varies. All are positive. The equilibrium polarisation (lower minus upper population) is tanh ya at the initial splitting and tanh(y/(2·th)) at the final one.

The theorems take as given the initial partition function 2 cosh ya, the mean work ⟨W⟩ = tanh ya·(q·y − (y − 2·th·ya)/2), and the free-energy difference at temperature T, ΔF = −th·ln(cosh(y/(2·th))/cosh ya).
-/

open Real

namespace WorkAndFreeEnergyOfA

/-- The initial population of the lower level, (1 + tanh ya)/2, equals its Boltzmann factor exp(ya) divided by the partition function 2 cosh ya. -/
theorem lower_level_population_eq_boltzmann_weight (ya : ℝ) (hya : 0 < ya) :
    (1 + tanh ya) / 2 = exp ya / (2 * cosh ya) := by
  simp only [Real.sinh_eq, Real.cosh_eq, Real.tanh_eq_sinh_div_cosh]
  field_simp
  ring

/-- At fixed temperature, initial splitting and level-change probability q, the derivative of the mean work with respect to the final splitting y is the initial polarisation tanh ya times (q − 1/2). -/
theorem deriv_mean_work_wrt_final_splitting (y ya th q : ℝ) (hy : 0 < y) (hya : 0 < ya) (hth : 0 < th) (hq : 0 < q) :
    deriv (fun y ↦ tanh ya * (q * y - (y - 2 * th * ya) / 2)) y = tanh ya * (q - 1 / 2) := by
  have hder : HasDerivAt (fun y ↦ tanh ya * (q * y - (y - 2 * th * ya) / 2)) _ y :=
    (((hasDerivAt_id' _).const_mul q).fun_sub (((hasDerivAt_id' _).sub_const (2 * th * ya)).div_const 2)).const_mul (tanh ya)
  rw [hder.deriv]
  ring

/-- At fixed temperature and initial splitting, the derivative of the free-energy difference with respect to the final splitting y is −tanh(y/(2·th))/2, minus half the equilibrium polarisation at that splitting. -/
theorem deriv_free_energy_difference_wrt_final_splitting (y ya th : ℝ) (hy : 0 < y) (hya : 0 < ya) (hth : 0 < th) :
    deriv (fun y ↦ (-th) * log (cosh (y / (2 * th)) / cosh ya)) y = (-tanh (y / (2 * th))) / 2 := by
  have hder : HasDerivAt (fun y ↦ (-th) * log (cosh (y / (2 * th)) / cosh ya)) _ y :=
    ((((hasDerivAt_id' _).div_const (2 * th)).cosh.div_const (cosh ya)).log (by positivity)).const_mul (-th)
  rw [hder.deriv]
  rw [Real.tanh_eq_sinh_div_cosh]
  field_simp

end WorkAndFreeEnergyOfA
